import Mathlib

/-!
# Surface Green's function of a harmonic chain by decimation

A semi-infinite chain has equal masses m and springs K. Decimation approximates its surface Green's function by repeatedly eliminating every second layer. In units of K/m, each layer has diagonal element 2, neighbouring layers have coupling −1, and z is the squared frequency; Green's functions are in units of m/K. The real positive number lm is the factor per layer in solutions lm^j and gives z = 2 − lm − 1/lm, so z ≤ 0.

At a given stage the surviving layers are N original spacings apart, and L stands for lm^N. wN is z minus the surface layer's diagonal element at that stage. One step later, at separation 2N, wN2 is the same quantity and tN2 is the coupling between neighbouring surviving layers. Their closed forms in lm and L are premises, and denominators are assumed nonzero.
-/

open Real

namespace SurfaceGreenSFunctionOfA

/-- The value g = −lm satisfies the surface equation g = 1/(z − 2 − (−1)·g·(−1)) of the semi-infinite chain at z = 2 − lm − 1/lm. -/
theorem neg_lm_satisfies_surface_green_equation (lm : ℝ) (hlm : 0 < lm) (hne : 2 - lm - 1 / lm - 2 - (-1) * (-lm) * (-1) ≠ 0) :
    -lm = 1 / (2 - lm - 1 / lm - 2 - (-1) * (-lm) * (-1)) := by
  field_simp
  ring

/-- For N = 1, the closed form −L(1 − lm²)/(lm(1 − L²)) of the coupling, with L = lm, equals −1, the coupling of the original chain. -/
theorem coupling_closed_form_at_start (lm : ℝ) (hlm : 0 < lm) (hne : lm * (1 - lm ^ 2) ≠ 0) :
    (-lm) * (1 - lm ^ 2) / (lm * (1 - lm ^ 2)) = -1 := by
  grind

/-- For N = 1, the closed form of the coupling times lm + 1/lm equals −lm − 1/lm, which is z minus the diagonal element 2 of an original inner layer. -/
theorem inner_diagonal_closed_form_at_start (lm : ℝ) (hlm : 0 < lm) (hne : lm * (1 - lm ^ 2) ≠ 0) :
    (-lm) * (1 - lm ^ 2) / (lm * (1 - lm ^ 2)) * (lm + 1 / lm) = (-lm) - 1 / lm := by
  grind

/-- For N = 1, the closed form of wN, with L = lm, equals −lm − 1/lm, which is z minus the diagonal element 2 of the original surface layer. -/
theorem surface_diagonal_closed_form_at_start (lm : ℝ) (hlm : 0 < lm) (hne : lm * (1 - lm ^ 2) ≠ 0) :
    (-(1 - lm ^ 2 * lm ^ 2)) / (lm * (1 - lm ^ 2)) = (-lm) - 1 / lm := by
  grind

/-- The closed forms satisfy the decimation rule for the surface layer: wN2 equals wN minus the new coupling tN2. -/
theorem closed_forms_satisfy_surface_decimation_rule (lm L tN2 wN wN2 : ℝ) (hlm : 0 < lm) (hL : 0 < L) (hne : lm * (1 - L ^ 4) ≠ 0)
    (hne1 : lm * (1 - L ^ 2) ≠ 0) (etN2 : tN2 = (-L ^ 2) * (1 - lm ^ 2) / (lm * (1 - L ^ 4)))
    (ewN : wN = (-(1 - lm ^ 2 * L ^ 2)) / (lm * (1 - L ^ 2)))
    (ewN2 : wN2 = (-(1 - lm ^ 2 * L ^ 4)) / (lm * (1 - L ^ 4))) :
    wN2 = wN - tN2 := by
  subst ewN2 ewN etN2
  grind

/-- The surface Green's function 1/wN, obtained by dropping the remaining coupling, equals −lm times the factor 1 − L²(1 − lm²)/(1 − lm²L²). -/
theorem truncated_surface_green_eq_neg_lm_times_correction (lm L wN : ℝ) (hlm : 0 < lm) (hL : 0 < L) (hne : lm * (1 - L ^ 2) ≠ 0) (hne1 : wN ≠ 0)
    (hne2 : 1 - lm ^ 2 * L ^ 2 ≠ 0) (ewN : wN = (-(1 - lm ^ 2 * L ^ 2)) / (lm * (1 - L ^ 2))) :
    1 / wN = (-lm) * (1 - L ^ 2 * (1 - lm ^ 2) / (1 - lm ^ 2 * L ^ 2)) := by
  subst ewN
  field_simp
  ring

end SurfaceGreenSFunctionOfA
